import Mathlib

/-!
# Pyrometer signal and temperature error from a wrong emissivity

A pyrometer detects the thermal light of a wafer in a narrow band with photon energy hν. It receives only light emitted by the wafer, and a control loop holds the indicated temperature constant. The wafer has one uniform temperature T, and k is the Boltzmann constant.

In the first theorem, x = hν/(kT) is the photon energy divided by kT. In the second, a is the indicated temperature, b = k/(hν), and rho is the true emissivity divided by the emissivity entered in the controller. There the signal is taken in the Wien limit, e^(−hν/(kT)) ≪ 1, where it is proportional to emissivity times e^(−hν/(kT)). Equating the signal of the wafer with the controller's reading of it gives the true temperature as 1/(1/a + b·log rho).
-/

open Real

namespace PyrometerSignalAndTemperatureErrorFrom

/-- The Planck factor 1/(eˣ − 1) equals the Wien factor e⁻ˣ divided by 1 − e⁻ˣ. -/
theorem planck_factor_eq_wien_factor_div (x : ℝ) (hx : 0 < x) (hne : exp x - 1 ≠ 0) (hne1 : 1 - exp (-x) ≠ 0) :
    1 / (exp x - 1) = exp (-x) / (1 - exp (-x)) := by
  simp only [Real.exp_add, Real.exp_sub, Real.exp_neg]
  field_simp

/-- The derivative of the true temperature with respect to the emissivity ratio, taken at ratio 1 and fixed indicated temperature a, is −b·a². -/
theorem deriv_true_temperature_at_emissivity_ratio_one (a b : ℝ) (ha : 0 < a) (hb : 0 < b) (hne : 1 / a + b * log 1 ≠ 0) :
    deriv (fun rho ↦ 1 / (1 / a + b * log rho)) 1 = (-b) * a ^ 2 := by
  have hder : HasDerivAt (fun rho ↦ 1 / (1 / a + b * log rho)) _ 1 :=
    (hasDerivAt_const _ 1).fun_div ((((hasDerivAt_id' _).log (by positivity)).const_mul b).const_add (1 / a)) (by positivity)
  rw [hder.deriv]
  norm_num

end PyrometerSignalAndTemperatureErrorFrom
